import Mathlib

/-!
# Weights in the partial-wave sums for transport cross sections

An electron of wave number k scatters elastically, without spin effects, from a fixed spherically symmetric scatterer with real phase shifts δ(l). The momentum-transfer and viscosity cross sections weight the deflection angle θ by 1 − cos θ and sin²θ. They equal (4π/k²) Σ (l+1) sin²(δ(l) − δ(l+1)) and (4π/k²) Σ w(l) sin²(δ(l) − δ(l+2)), with w(l) = (l+1)(l+2)/(2l+3).

The theorems are algebraic steps in finding these weights; l is the partial-wave order, treated as a positive real number. Taken as given: Legendre integrals yield the diagonal coefficient 2l+1 − (l+1)²/(2l+3) − l²/(2l−1) for sin²θ. Alternatively, a commutator sum rule yields (l+1)a(l) − l·a(l−1) = 2l+1 and C(l) − C(l−2) = 2(2l+1), where C(l) = (2l+3)b(l). Here a(l) and b(l) are the strengths linking order l to l+1 (momentum transfer) and to l+2 (viscosity).
-/

open Real

namespace WeightsInThePartialWaveSums

/-- For l > 0 with 2l − 1 ≠ 0, the diagonal coefficient 2l+1 − (l+1)²/(2l+3) − l²/(2l−1) of the viscosity cross section equals w(l) + w(l−2), where w(l−2) = l(l−1)/(2l−1). -/
theorem viscosity_diagonal_coefficient_eq_sum_of_weights (l : ℝ) (hl : 0 < l) (hne : 2 * l - 1 ≠ 0) :
    2 * l + 1 - (l + 1) ^ 2 / (2 * l + 3) - l ^ 2 / (2 * l - 1) = (l + 1) * (l + 2) / (2 * l + 3) + l * (l - 1) / (2 * l - 1) := by
  field_simp
  ring

/-- For l > 0, the momentum-transfer weight a(l) = l+1 satisfies the sum-rule recurrence (l+1)a(l) − l·a(l−1) = 2l+1. -/
theorem momentum_transfer_weight_satisfies_sum_rule (l : ℝ) (hl : 0 < l) :
    (l + 1) * (l + 1) - l * l = 2 * l + 1 := by
  ring

/-- For l > 0, the scaled viscosity weight C(l) = (2l+3)w(l) = (l+1)(l+2) satisfies the sum-rule recurrence C(l) − C(l−2) = 2(2l+1). -/
theorem scaled_viscosity_weight_satisfies_sum_rule (l : ℝ) (hl : 0 < l) :
    (l + 1) * (l + 2) - (l - 1) * l = 2 * (2 * l + 1) := by
  ring

end WeightsInThePartialWaveSums
